import Mathlib

/-!
# Polarisation dependence of effective coordination numbers in surface EXAFS

An adsorbate has one shell of like neighbours, and linearly polarised X-rays excite its core electrons. In plane-wave single scattering, the effective coordination number N* is the EXAFS amplitude divided by the direction-averaged amplitude of one neighbour. A neighbour whose bond is at angle th to the polarisation contributes 1 + g(3 cos² th − 1), where g is the anisotropy coefficient; g = 1 for K and L₁ edges. For L₂,₃ edges, r is the radial matrix element to the s wave divided by that to the d wave, with phase shifts differing by a multiple of 2π; to first order in r, g = 1/2 − r.

All neighbours lie at depth h below the adsorbate and lateral distance ρ, and w = h²/ρ². Per neighbour, P is N* for polarisation along the surface normal and I1 is N* for in-plane polarisation averaged over azimuth. Q is the normal to in-plane ratio of N*.
-/

open Real

namespace PolarisationDependenceOfEffectiveCoordinationNumbers

/-- Dividing the normal-polarisation value P by the azimuthally averaged in-plane value I1 gives Q = ((1 − g) + (1 + 2g)w) / ((1 + g/2) + (1 − g)w). -/
theorem normal_to_in_plane_ratio (g w I1 P Q : ℝ) (hg : 0 < g) (hw : 0 < w) (hne : 1 + g / 2 + (1 - g) * w ≠ 0)
    (hne1 : I1 ≠ 0) (eI1 : I1 = 1 + g * (3 / (2 * (1 + w)) - 1))
    (eP : P = 1 + g * (3 * w / (1 + w) - 1))
    (eQ : Q = (1 - g + (1 + 2 * g) * w) / (1 + g / 2 + (1 - g) * w)) :
    P / I1 = Q := by
  subst eQ eP eI1
  field_simp
  ring

/-- At w = 0, where the neighbours are level with the adsorbate, the expression for the normal to in-plane ratio equals (1 − g)/(1 + g/2). -/
theorem ratio_at_zero_depth (g : ℝ) (hg : 0 < g) (hne : 1 + g / 2 + (1 - g) * 0 ≠ 0) :
    (1 - g + (1 + 2 * g) * 0) / (1 + g / 2 + (1 - g) * 0) = (1 - g) / (1 + g / 2) := by
  ring

/-- The derivative of the normal to in-plane ratio with respect to w, taken at w = 0, is (9g/2)/(1 + g/2)². -/
theorem ratio_slope_at_zero_depth (g : ℝ) (hg : 0 < g) (hne : 1 + g / 2 + (1 - g) * 0 ≠ 0) :
    deriv (fun w ↦ (1 - g + (1 + 2 * g) * w) / (1 + g / 2 + (1 - g) * w)) 0 = 9 * g / 2 / (1 + g / 2) ^ 2 := by
  have hder : HasDerivAt (fun w ↦ (1 - g + (1 + 2 * g) * w) / (1 + g / 2 + (1 - g) * w)) _ 0 :=
    (((hasDerivAt_id' _).const_mul (1 + 2 * g)).const_add (1 - g)).fun_div (((hasDerivAt_id' _).const_mul (1 - g)).const_add (1 + g / 2)) (by positivity)
  rw [hder.deriv]
  ring

/-- At w = 1/2 the normal to in-plane ratio equals 1, whatever the value of the positive anisotropy coefficient g. -/
theorem ratio_eq_one_at_w_half (g : ℝ) (hg : 0 < g) (hne : 1 + g / 2 + (1 - g) * (1 / 2) ≠ 0) :
    (1 - g + (1 + 2 * g) * (1 / 2)) / (1 + g / 2 + (1 - g) * (1 / 2)) = 1 := by
  ring

end PolarisationDependenceOfEffectiveCoordinationNumbers
